# Charge conjugation maps radial Dirac levels from E to −E in a dual kinetically balanced basis

## Radial Dirac matrix and bases

Atomic units are used, and energies include the rest energy $c^2$. The index set $n$ labels an orthonormal set of radial functions or grid points, and $m$ labels the basis functions. Both sets are finite, and all matrices are real.

In Lean 4 with Mathlib:

```lean
import Mathlib

open Matrix

namespace DualKineticBalance

noncomputable section

variable {n m : Type*} [Fintype n] [DecidableEq n] [Fintype m] [DecidableEq m]
```

The matrix $d$ represents $d/dr$, $k$ represents $\kappa/r$, where the nonzero integer $\kappa$ is the relativistic angular quantum number, and $V$ is the potential. Acting on the large component (first block) and the small component (second block), the Hamiltonian is

$$H(k,V)=\begin{pmatrix}c^2+V & c(k-d)\\ c(k+d) & V-c^2\end{pmatrix}.$$

For orthonormal radial functions that vanish at both ends of the radial interval, $d$ is antisymmetric and $k$, $V$ are symmetric, so $H$ is symmetric. The theorems need none of this.

```lean
/-- The radial Dirac matrix with speed of light `c`, centrifugal matrix `k`,
derivative matrix `d` and potential `V`, acting on large and small components. -/
def dirac (c : ℝ) (k d V : Matrix n n ℝ) : Matrix (n ⊕ n) (n ⊕ n) ℝ :=
  fromBlocks (c ^ 2 • 1 + V) (c • (k - d)) (c • (k + d)) (V - c ^ 2 • 1)
```

The columns of $F$ are the radial basis functions. Dual kinetic balance gives each of them two partners:

$$B(k)=\begin{pmatrix}F & \frac{1}{2c}(d-k)F\\ \frac{1}{2c}(d+k)F & F\end{pmatrix}.$$

```lean
/-- The dual kinetically balanced basis built from the functions in the columns of `F`,
for `c ≠ 0`. -/
def dualBasis (c : ℝ) (k d : Matrix n n ℝ) (F : Matrix n m ℝ) :
    Matrix (n ⊕ n) (m ⊕ m) ℝ :=
  fromBlocks F ((1 / (2 * c)) • ((d - k) * F)) ((1 / (2 * c)) • ((d + k) * F)) F
```

Restricted kinetic balance, used below for comparison, keeps the large and small functions separate: $\mathrm{diag}\big(F,\tfrac1{2c}(d+k)F\big)$.

```lean
/-- The restricted kinetically balanced basis, with separate large and small functions,
for `c ≠ 0`. -/
def restrictedBasis (c : ℝ) (k d : Matrix n n ℝ) (F : Matrix n m ℝ) :
    Matrix (n ⊕ n) (m ⊕ m) ℝ :=
  fromBlocks F 0 0 ((1 / (2 * c)) • ((d + k) * F))
```

Projecting $H-E$ on the basis gives the secular matrix $M_{k,V}(E)=B(k)^T\,(H(k,V)-E)\,B(k)$. A program solves the same problem as the generalised eigenvalue equation $B^THB\,x=E\,B^TB\,x$.

```lean
/-- The secular matrix of the Hamiltonian `H` in the basis `B` at energy `E`. -/
def secular {p q : Type*} [Fintype p] [DecidableEq p]
    (H : Matrix p p ℝ) (B : Matrix p q ℝ) (E : ℝ) : Matrix q q ℝ :=
  Bᵀ * (H - E • 1) * B
```

A level is a real $E$ with coefficients $x$ such that $M(E)x=0$ and $Bx\neq0$. The second condition matters when the basis is linearly dependent: a vector with $Bx=0$ solves the projected equation at every $E$ but describes no state.

```lean
/-- `E` is a finite-basis level: some nonzero state in the span of the basis `B`
solves the projected eigenvalue equation. -/
def IsLevel {p q : Type*} [Fintype p] [DecidableEq p] [Fintype q]
    (H : Matrix p p ℝ) (B : Matrix p q ℝ) (E : ℝ) : Prop :=
  ∃ x : q → ℝ, B *ᵥ x ≠ 0 ∧ secular H B E *ᵥ x = 0
```

## Exchange of components and the balance condition

Charge conjugation reverses the signs of $\kappa$, $V$ and $E$, and acts on the radial components through the exchange

$$S=\begin{pmatrix}0&1\\1&0\end{pmatrix},$$

written $S_n$ on the components and $S_m$ on the two halves of the basis.

```lean
/-- The exchange of large and small components. -/
def swap (n : Type*) [DecidableEq n] : Matrix (n ⊕ n) (n ⊕ n) ℝ :=
  fromBlocks 0 1 1 0
```

Block multiplication gives $S^2=1$.

```lean
/-- Exchanging the components twice changes nothing. -/
theorem swap_sq : swap n * swap n = 1 := by
  simp [swap, fromBlocks_multiply, fromBlocks_one]
```

The factor $1/(2c)$ comes from the free equation. With $V=0$ and $E=c^2$, the lower row applied to the first columns gives

$$c(k+d)F-2c^2\,\tfrac{1}{2c}(d+k)F=0.$$

At $E=-c^2$, the upper row applied to the second columns gives

$$2c^2\,\tfrac1{2c}(d-k)F+c(k-d)F=0.$$

This is the only theorem that assumes $c\neq0$. In the proof, `field_simp` cancels the factors of $c$ and `module` collects the matrix terms.

```lean
omit [Fintype m] [DecidableEq m] in
/-- For `V = 0`, the first basis columns satisfy the lower Dirac equation at energy `c ^ 2`,
and the second columns satisfy the upper one at energy `-c ^ 2`. -/
theorem dualBasis_balanced {c : ℝ} (hc : c ≠ 0) (k d : Matrix n n ℝ) (F : Matrix n m ℝ) :
    ((dirac c k d 0 - c ^ 2 • 1) * dualBasis c k d F).toBlocks₂₁ = 0 ∧
    ((dirac c k d 0 + c ^ 2 • 1) * dualBasis c k d F).toBlocks₁₂ = 0 := by
  constructor
  · have e : (0 - c ^ 2 • 1 + -(c ^ 2 • 1) : Matrix n n ℝ) = (-(2 * c ^ 2)) • 1 := by
      module
    have hs : -(2 * c ^ 2) * (1 / (2 * c)) = -c := by field_simp
    unfold dirac dualBasis
    rw [← fromBlocks_one, fromBlocks_smul, sub_eq_add_neg (fromBlocks _ _ _ _),
      fromBlocks_neg, fromBlocks_add, fromBlocks_multiply, toBlocks_fromBlocks₂₁, e]
    simp only [smul_zero, neg_zero, add_zero, Matrix.smul_mul, Matrix.one_mul, smul_smul]
    rw [hs, add_comm k d]
    module
  · have e : (c ^ 2 • 1 + 0 + c ^ 2 • 1 : Matrix n n ℝ) = (2 * c ^ 2) • 1 := by
      module
    have hs : 2 * c ^ 2 * (1 / (2 * c)) = c := by field_simp
    unfold dirac dualBasis
    rw [← fromBlocks_one, fromBlocks_smul, fromBlocks_add, fromBlocks_multiply,
      toBlocks_fromBlocks₁₂, e]
    simp only [smul_zero, add_zero, Matrix.smul_mul, Matrix.one_mul, smul_smul]
    rw [hs, Matrix.sub_mul, Matrix.sub_mul]
    module
```

## Conjugating the Hamiltonian and the basis

Exchanging both rows and columns of $H$ gives

$$S_nH(k,V)S_n=\begin{pmatrix}V-c^2&c(k+d)\\c(k-d)&V+c^2\end{pmatrix}=-H(-k,-V).$$

```lean
/-- Exchanging the components turns the Dirac matrix into minus the one with
`k` and `V` reversed in sign. -/
theorem swap_dirac (c : ℝ) (k d V : Matrix n n ℝ) :
    swap n * dirac c k d V * swap n = -dirac c (-k) d (-V) := by
  unfold swap dirac
  rw [fromBlocks_multiply, fromBlocks_multiply, fromBlocks_neg]
  simp only [Matrix.zero_mul, Matrix.one_mul, Matrix.mul_zero, Matrix.mul_one,
    zero_add, add_zero]
  congr 1 <;> module
```

The same exchange on the basis swaps $d-k$ with $d+k$, so $S_nB(k)S_m=B(-k)$.

```lean
/-- Exchanging the components, and the two halves of the basis, turns the dual balanced
basis for `k` into the one for `-k`. -/
theorem swap_dualBasis (c : ℝ) (k d : Matrix n n ℝ) (F : Matrix n m ℝ) :
    swap n * dualBasis c k d F * swap m = dualBasis c (-k) d F := by
  unfold swap dualBasis
  rw [fromBlocks_multiply, fromBlocks_multiply]
  simp only [Matrix.zero_mul, Matrix.one_mul, Matrix.mul_zero, Matrix.mul_one,
    zero_add, add_zero, sub_eq_add_neg, neg_neg]
```

Now insert $B(k)=S_nB(-k)S_m$ into the secular matrix. Since $S^T=S$ and $S_n(H(k,V)-E)S_n=-(H(-k,-V)+E)$,

$$M_{k,V}(E)=-S_m\,M_{-k,-V}(-E)\,S_m.$$

The `calc` block moves the exchange matrices onto the Hamiltonian, and `hH` then rewrites it.

```lean
/-- The secular matrix at `E` is, up to sign and exchange of the two halves of the basis,
the secular matrix of the charge-conjugated problem at `-E`. -/
theorem secular_conj (c : ℝ) (k d V : Matrix n n ℝ) (F : Matrix n m ℝ) (E : ℝ) :
    secular (dirac c k d V) (dualBasis c k d F) E =
      -(swap m * secular (dirac c (-k) d (-V)) (dualBasis c (-k) d F) (-E) * swap m) := by
  have hH : swap n * (dirac c k d V - E • 1) * swap n =
      -(dirac c (-k) d (-V) - (-E) • 1) := by
    rw [Matrix.mul_sub, Matrix.sub_mul, swap_dirac, Matrix.mul_smul, Matrix.mul_one,
      Matrix.smul_mul, swap_sq]
    module
  have hB : dualBasis c k d F = swap n * dualBasis c (-k) d F * swap m := by
    rw [swap_dualBasis, neg_neg]
  have tn : (swap n)ᵀ = swap n := by simp [swap, fromBlocks_transpose]
  have tm : (swap m)ᵀ = swap m := by simp [swap, fromBlocks_transpose]
  -- move the exchange matrices from the basis onto the Hamiltonian
  calc secular (dirac c k d V) (dualBasis c k d F) E
      = swap m * ((dualBasis c (-k) d F)ᵀ * (swap n * (dirac c k d V - E • 1) * swap n) *
          dualBasis c (-k) d F) * swap m := by
        unfold secular
        rw [hB]
        simp only [transpose_mul, tn, tm, Matrix.mul_assoc]
    _ = _ := by
        rw [hH]
        simp only [secular, Matrix.mul_neg, Matrix.neg_mul]
```

## Equal determinants and paired levels

The basis has $2|m|$ functions, so the overall sign contributes $(-1)^{2|m|}=1$. The exchanges contribute $(\det S_m)^2=1$. Hence

$$\det M_{k,V}(E)=\det M_{-k,-V}(-E).$$

```lean
/-- Charge-conjugation symmetry of dual kinetic balance: the secular determinant at `E`
equals the one at `-E` with `k` and `V` reversed in sign. -/
theorem det_secular_conj (c : ℝ) (k d V : Matrix n n ℝ) (F : Matrix n m ℝ) (E : ℝ) :
    (secular (dirac c k d V) (dualBasis c k d F) E).det =
      (secular (dirac c (-k) d (-V)) (dualBasis c (-k) d F) (-E)).det := by
  have hs : (swap m).det * (swap m).det = 1 := by rw [← det_mul, swap_sq, det_one]
  -- the basis has even dimension, so the overall sign drops out
  have he : (-1 : ℝ) ^ Fintype.card (m ⊕ m) = 1 := by
    rw [Fintype.card_sum]
    exact Even.neg_one_pow ⟨_, rfl⟩
  rw [secular_conj, det_neg, det_mul, det_mul, he]
  linear_combination
    (secular (dirac c (-k) d (-V)) (dualBasis c (-k) d F) (-E)).det * hs
```

For a linearly dependent basis both determinants vanish at every $E$, so the levels are treated directly. If $x$ solves the problem at $E$, then $S_mx$ solves the conjugated one at $-E$, and its state $B(-k)S_mx=S_nB(k)x$ is nonzero. The lemma `key` proves this direction; applying it to $-k,-V,-E$ gives the converse.

```lean
/-- In the dual balanced basis, `E` is a level exactly when `-E` is a level of the problem
with `k` and `V` reversed in sign. -/
theorem isLevel_conj (c : ℝ) (k d V : Matrix n n ℝ) (F : Matrix n m ℝ) (E : ℝ) :
    IsLevel (dirac c k d V) (dualBasis c k d F) E ↔
      IsLevel (dirac c (-k) d (-V)) (dualBasis c (-k) d F) (-E) := by
  have key : ∀ (k V : Matrix n n ℝ) (E : ℝ),
      IsLevel (dirac c k d V) (dualBasis c k d F) E →
        IsLevel (dirac c (-k) d (-V)) (dualBasis c (-k) d F) (-E) := by
    rintro k V E ⟨x, hx, h⟩
    have hB : dualBasis c k d F = swap n * (dualBasis c (-k) d F * swap m) := by
      rw [← Matrix.mul_assoc, swap_dualBasis, neg_neg]
    have hS : secular (dirac c (-k) d (-V)) (dualBasis c (-k) d F) (-E) * swap m =
        -(swap m * secular (dirac c k d V) (dualBasis c k d F) E) := by
      rw [secular_conj c k d V F E, Matrix.mul_neg, neg_neg, ← Matrix.mul_assoc,
        ← Matrix.mul_assoc, swap_sq, Matrix.one_mul]
    -- the conjugated state has its two sets of coefficients exchanged
    refine ⟨swap m *ᵥ x, fun h0 => hx ?_, ?_⟩
    · rw [hB, ← mulVec_mulVec, ← mulVec_mulVec, h0, mulVec_zero]
    · rw [mulVec_mulVec, hS, neg_mulVec, ← mulVec_mulVec, h, mulVec_zero, neg_zero]
  refine ⟨key k V E, fun h => ?_⟩
  simpa only [neg_neg] using key (-k) (-V) (-E) h
```

For one electron in a central potential, within this finite matrix model, positron levels can therefore be read from the negative-energy electron levels with no mismatch from the basis. In a code this gives a simple check: diagonalise for $(\kappa,V)$ and $(-\kappa,-V)$ with the same $F$, reverse the sign and order of one list, and compare. The lists should agree to rounding error if $B^TB$ is well conditioned.

## Restricted balance can break the pairing

The following example is algebraic and is not a discretised atom: on a radial grid, $k=1$ would put both points at the same radius. Take $c=1$, $k=1$, $V=\mathrm{diag}(0,6)$, $F=(1,0)^T$ and $d=\begin{pmatrix}0&-1\\1&0\end{pmatrix}$. The small function is $\tfrac12(1,1)^T$, or $\tfrac12(-1,1)^T$ after conjugation. At $E=0$ the two secular matrices are

$$\begin{pmatrix}1&1\\1&1\end{pmatrix},\qquad\begin{pmatrix}1&1\\1&-2\end{pmatrix}.$$

The first annihilates $(1,-1)^T$, whose normalised state is $\sqrt{2/3}\,(1,0,-\tfrac12,-\tfrac12)^T$. The second has determinant $-3$, so zero is not a level of the conjugated problem. The proof computes both matrices entry by entry.

```lean
/-- Restricted kinetic balance lacks this symmetry: in an algebraic example with 2 × 2 matrices `k`,
`d`, `V` and one function per component, zero is a level of the original problem but not of the
conjugated one. -/
theorem restrictedBasis_not_symmetric :
    IsLevel (dirac 1 1 !![0, -1; 1, 0] !![0, 0; 0, 6])
      (restrictedBasis 1 1 !![0, -1; 1, 0] (!![1; 0] : Matrix (Fin 2) (Fin 1) ℝ)) 0 ∧
    ¬ IsLevel (dirac 1 (-1) !![0, -1; 1, 0] (-!![0, 0; 0, 6]))
      (restrictedBasis 1 (-1) !![0, -1; 1, 0] (!![1; 0] : Matrix (Fin 2) (Fin 1) ℝ)) 0 := by
  constructor
  · have h1 : secular (dirac 1 1 !![0, -1; 1, 0] !![0, 0; 0, 6])
        (restrictedBasis 1 1 !![0, -1; 1, 0] (!![1; 0] : Matrix (Fin 2) (Fin 1) ℝ)) 0 =
        fromBlocks 1 1 1 1 := by
      simp only [secular, dirac, restrictedBasis, zero_smul, sub_zero,
        fromBlocks_transpose, fromBlocks_multiply]
      congr 1 <;> ext i j <;> fin_cases i <;> fin_cases j <;>
        simp [Matrix.mul_apply, Fin.sum_univ_two, Matrix.one_apply] <;> norm_num
    refine ⟨Sum.elim 1 (-1), fun h => ?_, ?_⟩
    · have h0 := congrFun h (Sum.inl 0)
      simp [restrictedBasis, mulVec, dotProduct] at h0
    · rw [h1]
      ext (i | i) <;> simp [fromBlocks_mulVec, mulVec_neg]
  · have h2 : secular (dirac 1 (-1) !![0, -1; 1, 0] (-!![0, 0; 0, 6]))
        (restrictedBasis 1 (-1) !![0, -1; 1, 0] (!![1; 0] : Matrix (Fin 2) (Fin 1) ℝ)) 0 =
        fromBlocks 1 1 1 ((-2 : ℝ) • 1) := by
      simp only [secular, dirac, restrictedBasis, zero_smul, sub_zero,
        fromBlocks_transpose, fromBlocks_multiply]
      congr 1 <;> ext i j <;> fin_cases i <;> fin_cases j <;>
        simp [Matrix.mul_apply, Fin.sum_univ_two, Matrix.one_apply] <;> norm_num
    rintro ⟨x, hx, h⟩
    rw [h2] at h
    have hd : (fromBlocks 1 1 1 ((-2 : ℝ) • 1) :
        Matrix (Fin 1 ⊕ Fin 1) (Fin 1 ⊕ Fin 1) ℝ).det ≠ 0 := by
      rw [det_fromBlocks_one₁₁, det_unique, Matrix.mul_one, Matrix.sub_apply,
        Matrix.smul_apply, Matrix.one_apply_eq]
      norm_num
    exact hx (by rw [eq_zero_of_mulVec_eq_zero hd h, mulVec_zero])

end

end DualKineticBalance
```

```lean
#print axioms DualKineticBalance.swap_dualBasis
#print axioms DualKineticBalance.det_secular_conj
#print axioms DualKineticBalance.isLevel_conj
#print axioms DualKineticBalance.restrictedBasis_not_symmetric
```

```
'DualKineticBalance.swap_dualBasis' depends on axioms: [propext, Classical.choice, Quot.sound]
'DualKineticBalance.det_secular_conj' depends on axioms: [propext, Classical.choice, Quot.sound]
'DualKineticBalance.isLevel_conj' depends on axioms: [propext, Classical.choice, Quot.sound]
'DualKineticBalance.restrictedBasis_not_symmetric' depends on axioms: [propext, Classical.choice, Quot.sound]
```
